import Mathlib

/-!
# Angular antiderivatives of the electron propagator after a momentum transfer

An electron in a metal with the parabolic band ξ_p = p²/(2m) − E_F starts with momentum p on the Fermi surface, |p| = k_F, and takes up the momentum q. Its propagator is then G = 1/(iν′ − ξ_{p+q}), with ħ = 1 and the imaginary-axis frequency ν′ fixed at E_F/3. The symbol pp is the ratio q/k_F, written as tan t with an auxiliary parameter t, and z is the cosine of the angle between p and q. The symbol w = pp² + 2·pp·z is the energy ξ_{p+q} divided by E_F. The number 1/9 is (ν′/E_F)².
-/

open Real

namespace AngularAntiderivativesOfTheElectronPropagator

/-- For nonzero q, the derivative of ln(w² + 1/9)/(4q/k_F) with respect to the cosine z is w/(w² + 1/9). This is the real part of −E_F·G. -/
theorem deriv_log_eq_neg_re_propagator (t z pp w : ℝ) (hne : 4 * tan t ≠ 0) (hne1 : w ^ 2 + 1 / 9 ≠ 0) (epp : pp = tan t)
    (ew : w = pp ^ 2 + 2 * pp * z) :
    deriv (fun z ↦ log (((tan t) ^ 2 + 2 * tan t * z) ^ 2 + 1 / 9) / (4 * tan t)) z = w / (w ^ 2 + 1 / 9) := by
  subst ew epp
  have hder : HasDerivAt (fun z ↦ log (((tan t) ^ 2 + 2 * tan t * z) ^ 2 + 1 / 9) / (4 * tan t)) _ z :=
    ((((((hasDerivAt_id' _).const_mul (2 * tan t)).const_add ((tan t) ^ 2)).fun_pow 2).add_const (1 / 9)).log (by positivity)).div_const (4 * tan t)
  rw [hder.deriv]
  grind

/-- For nonzero q, the derivative of arctan(3w)/(2q/k_F) with respect to the cosine z is (1/3)/(w² + 1/9). This is the imaginary part of −E_F·G. -/
theorem deriv_arctan_eq_neg_im_propagator (t z pp w : ℝ) (hne : 2 * tan t ≠ 0) (hne1 : w ^ 2 + 1 / 9 ≠ 0) (epp : pp = tan t)
    (ew : w = pp ^ 2 + 2 * pp * z) :
    deriv (fun z ↦ arctan (3 * ((tan t) ^ 2 + 2 * tan t * z)) / (2 * tan t)) z = 1 / 3 / (w ^ 2 + 1 / 9) := by
  subst ew epp
  have hder : HasDerivAt (fun z ↦ arctan (3 * ((tan t) ^ 2 + 2 * tan t * z)) / (2 * tan t)) _ z :=
    ((((hasDerivAt_id' _).const_mul (2 * tan t)).const_add ((tan t) ^ 2)).const_mul 3).arctan.div_const (2 * tan t)
  rw [hder.deriv]
  grind

end AngularAntiderivativesOfTheElectronPropagator
